import Mathlib

/-!
# Equal-bond geometry of wurtzite and its response to biaxial strain

In wurtzite, with basal and axial lattice constants a and c, each cation has one axial bond of length uc and three basal bonds of squared length a²/3 + (1/2 − u)²c². All four are assumed to have length d. Then t = (√3/2)c/a equals tan(θ/2), where θ is the angle between axial and basal bonds. Expressed through t, cT is c, uT is the internal parameter u, dOverA is d/a, and vT is V/d³, with V the cell volume.

Under equal biaxial basal strain (ep or w, positive in tension) without axial stress, linear elasticity gives an axial strain of −Rr times the basal strain, where Rr = 2C₁₃/C₃₃ > 0 is formed from elastic constants. In that setting a and cc are the unstrained basal and axial lattice constants, and y is the unstrained fractional departure of c/a from the ideal √(8/3).
-/

open Real

namespace EqualBondGeometryOfWurtziteAnd

/-- With c = 2ta/√3, the equal-bond internal parameter 1/4 + a²/(3c²) equals (1 + 1/t²)/4. -/
theorem equal_bond_parameter_in_scaled_ratio (a t cT uT : ℝ) (ha : 0 < a) (ht : 0 < t) (ecT : cT = 2 * t * a / √3)
    (euT : uT = (1 + 1 / t ^ 2) / 4) :
    1 / 4 + a ^ 2 / (3 * cT ^ 2) = uT := by
  subst euT ecT
  field_simp
  rw [Real.sq_sqrt (by positivity)]
  ring

/-- The bond length d = a(t + 1/t)/(2√3) satisfies √3(d/a) · 2t/(1 + t²) = 1. With 2t/(1 + t²) read as sin θ, this says that the spacing √3 d sin θ of two basal anions equals a. -/
theorem basal_anion_spacing_equals_lattice_constant (t dOverA : ℝ) (ht : 0 < t) (edOverA : dOverA = (t + 1 / t) / (2 * √3)) :
    √3 * dOverA * 2 * t / (1 + t ^ 2) = 1 := by
  subst edOverA
  field_simp
  ring

/-- For equal bonds, the ratio (1 − u)/u of the signed distance (1 − u)c of the fifth anion on the axis to the bond length uc equals (3t² − 1)/(t² + 1). -/
theorem fifth_anion_signed_distance_ratio (t uT : ℝ) (ht : 0 < t) (euT : uT = (1 + 1 / t ^ 2) / 4) :
    (1 - uT) / uT = (3 * t ^ 2 - 1) / (t ^ 2 + 1) := by
  subst euT
  field_simp
  ring

/-- The common bond length d = a(t + 1/t)/(2√3) equals (c/4)(1 + 1/t²). -/
theorem bond_length_in_axial_lattice_constant (a t cT dOverA : ℝ) (ha : 0 < a) (ht : 0 < t) (ecT : cT = 2 * t * a / √3)
    (edOverA : dOverA = (t + 1 / t) / (2 * √3)) :
    a * dOverA = cT / 4 * (1 + 1 / t ^ 2) := by
  subst edOverA ecT
  field_simp
  ring

/-- The cell volume (√3/2)a²c divided by the cube of the common bond length equals 24√3 t⁴/(1 + t²)³. -/
theorem cell_volume_over_bond_length_cubed (a t cT dOverA vT : ℝ) (ha : 0 < a) (ht : 0 < t) (ecT : cT = 2 * t * a / √3)
    (edOverA : dOverA = (t + 1 / t) / (2 * √3))
    (evT : vT = 24 * √3 * t ^ 4 / (1 + t ^ 2) ^ 3) :
    √3 / 2 * a ^ 2 * cT / (a * dOverA) ^ 3 = vT := by
  subst evT edOverA ecT
  field_simp
  rw [Real.sq_sqrt (by positivity)]
  ring

/-- At zero strain, the derivative of the equal-bond internal parameter with respect to the biaxial basal strain is 2(1 + Rr) · a²/(3cc²). -/
theorem equal_bond_parameter_slope_at_zero_strain (a cc Rr : ℝ) (ha : 0 < a) (hcc : 0 < cc) (hRr : 0 < Rr)
    (hne : 3 * (cc * (1 - Rr * 0)) ^ 2 ≠ 0) :
    deriv (fun ep ↦ 1 / 4 + (a * (1 + ep)) ^ 2 / (3 * (cc * (1 - Rr * ep)) ^ 2)) 0 = 2 * (a ^ 2 / (3 * cc ^ 2)) * (1 + Rr) := by
  have hder : HasDerivAt (fun ep ↦ 1 / 4 + (a * (1 + ep)) ^ 2 / (3 * (cc * (1 - Rr * ep)) ^ 2)) _ 0 :=
    (((((hasDerivAt_id' _).const_add 1).const_mul a).fun_pow 2).fun_div ((((((hasDerivAt_id' _).const_mul Rr).const_sub 1).const_mul cc).fun_pow 2).const_mul 3) (by positivity)).const_add (1 / 4)
  rw [hder.deriv]
  field_simp
  ring

/-- For a cell with unstrained c/a above the ideal ratio (y > 0) under tensile basal strain (w > 0), the fractional departure from that ratio, (1 + y)(1 − Rr·w)/(1 + w) − 1, equals y(1 − w/ε*)/(1 + w), where ε* = y/[1 + Rr(1 + y)]. -/
theorem departure_from_ideal_ratio_under_tension (w y Rr : ℝ) (hw : 0 < w) (hy : 0 < y) (hRr : 0 < Rr) :
    (1 + y) * (1 - Rr * w) / (1 + w) - 1 = y * (1 - w * (1 + Rr * (1 + y)) / y) / (1 + w) := by
  field_simp
  ring

end EqualBondGeometryOfWurtziteAnd
